import Mathlib

/-!
# Bragg diffraction of order n in a weak optical lattice: resonance, level shift and frequency correction

An atom of mass MM and initial laboratory velocity v undergoes order-n Bragg diffraction in a weak optical lattice of depth U₀, formed by counterpropagating beams of wave number kk. With hb = ħ, rung y of the momentum ladder has momentum MM·v + 2·y·hb·kk. The recoil angular frequency is w0 = hb·kk²/(2·MM). On resonance the beams' angular frequencies differ by δ = 4·n·w0 + 2·kk·v, and the lattice moves at δ/(2·kk). Neighbouring rungs are coupled by g = U₀/(4·hb); the small parameter is x = g/(4·w0). For n ≥ 2, eliminating the other rungs gives rungs 0 and n a common shift S and a coupling gⁿ/D, where D is the determinant of the intermediate rungs' block. Both depend on the eigenfrequency; D₀ is D at lowest order. The theorems are algebraic steps, with all variables real and positive.
-/

open Real

namespace BraggDiffractionOfOrderNIn

/-- On resonance, the kinetic energy gained on rung y divided by hb, minus y·δ, equals −4·w0·y·(n − y). -/
theorem rung_detuning_on_resonance (n kk MM hb v y : ℝ) (hn : 0 < n) (hkk : 0 < kk) (hMM : 0 < MM) (hhb : 0 < hb)
    (hv : 0 < v) (hy : 0 < y) :
    ((MM * v + 2 * y * hb * kk) ^ 2 - (MM * v) ^ 2) / (2 * MM * hb) - y * (4 * n * hb * kk ^ 2 / (2 * MM) + 2 * kk * v) = (-4) * (hb * kk ^ 2 / (2 * MM)) * y * (n - y) := by
  field_simp
  ring

/-- In the frame of the resonant lattice, which moves at δ/(2·kk), rung y has momentum (2·y − n)·hb·kk. -/
theorem rung_momentum_in_lattice_frame (n kk MM hb v y : ℝ) (hn : 0 < n) (hkk : 0 < kk) (hMM : 0 < MM) (hhb : 0 < hb)
    (hv : 0 < v) (hy : 0 < y) :
    MM * (v - (4 * n * hb * kk ^ 2 / (2 * MM) + 2 * kk * v) / (2 * kk)) + 2 * y * hb * kk = (2 * y - n) * hb * kk := by
  field_simp
  ring

/-- For n ≠ 1, the second-order shifts of rung 0 due to rungs 1 and −1, namely g²/(4·w0·(n − 1)) and −g²/(4·w0·(n + 1)), add up to 8·w0·x²/(n² − 1). -/
theorem leading_shift_from_neighbouring_rungs (n g w0 : ℝ) (hn : 0 < n) (hg : 0 < g) (hw0 : 0 < w0) (hne : 4 * w0 * (n - 1) ≠ 0)
    (hne1 : n ^ 2 - 1 ≠ 0) :
    g ^ 2 * (1 / (4 * w0 * (n - 1)) - 1 / (4 * w0 * (n + 1))) = 8 * w0 * (g / (4 * w0)) ^ 2 / (n ^ 2 - 1) := by
  grind

/-- For n ≠ 1, the two contributions to the x² coefficient of the relative correction to the population oscillation frequency, 2(n − 3)/((n − 1)²(n + 1)) from D₀/D and −2(n² + 1)/(n² − 1)² from the slope of S with respect to the eigenfrequency, add up to −4(n + 2)/(n² − 1)². -/
theorem oscillation_frequency_correction_coefficients_sum (n : ℝ) (hn : 0 < n) (hne : (n - 1) ^ 2 * (n + 1) ≠ 0) (hne1 : (n ^ 2 - 1) ^ 2 ≠ 0) :
    2 * (n - 3) / ((n - 1) ^ 2 * (n + 1)) - 2 * (n ^ 2 + 1) / (n ^ 2 - 1) ^ 2 = (-4) * (n + 2) / (n ^ 2 - 1) ^ 2 := by
  grind

end BraggDiffractionOfOrderNIn
